import Mathlib

/-!
# Residual oxide in thermal atomic layer etching of silicon

In each cycle of a thermal atomic layer etching process, O₂ oxidises a flat silicon surface, and HF and trimethylaluminium then remove oxide. Oxidation is limited by diffusion through the oxide and adds a fixed amount k to the squared oxide thickness. An oxide of thickness u before oxidation therefore has the thickness √(u² + k) after it. The removal step takes away the oxide thickness g, the same in every cycle. If k > g², oxide survives each removal step, and its steady thickness just after removal is (k − g²)/(2g).
-/

open Real

namespace ResidualOxideInThermalAtomicLayer

/-- The ratio of the oxide thickness before oxidation to the thickness after it, u/√(u² + k), has the derivative k/(√(u² + k))³ with respect to the thickness u before oxidation. -/
theorem deriv_oxide_thickness_ratio (u k : ℝ) (hu : 0 < u) (hk : 0 < k) :
    deriv (fun u ↦ u / √(u ^ 2 + k)) u = k / (√(u ^ 2 + k)) ^ 3 := by
  have hder : HasDerivAt (fun u ↦ u / √(u ^ 2 + k)) _ u :=
    (hasDerivAt_id' _).fun_div ((((hasDerivAt_id' _).fun_pow 2).add_const k).sqrt (by positivity)) (by positivity)
  rw [hder.deriv]
  field_simp
  rw [Real.sq_sqrt (by positivity)]
  ring

/-- The derivative of the steady residual oxide thickness (k − g²)/(2g) with respect to the thickness g removed per cycle, at fixed k, is −(k + g²)/(2g²). -/
theorem deriv_steady_residual_oxide_wrt_removal (k g : ℝ) (hk : 0 < k) (hg : 0 < g) :
    deriv (fun g ↦ (k - g ^ 2) / (2 * g)) g = (-(k + g ^ 2)) / (2 * g ^ 2) := by
  have hder : HasDerivAt (fun g ↦ (k - g ^ 2) / (2 * g)) _ g :=
    (((hasDerivAt_id' _).fun_pow 2).const_sub k).fun_div ((hasDerivAt_id' _).const_mul 2) (by positivity)
  rw [hder.deriv]
  ring

end ResidualOxideInThermalAtomicLayer
